import Mathlib

/-!
# Liquidus of a congruently melting line compound in a regular liquid

A binary liquid of components A and B coexists with a solid line compound of fixed composition at fixed pressure. The liquid is a regular solution, and the compound melts congruently at the temperature T0. The compound and the liquid of the same composition are taken to have equal heat capacities.

The liquid contains a moles of A and b moles of B; x is its mole fraction of B, and z is the mole fraction of B in the compound. The interaction parameter w is the coefficient of x(1 − x) in the liquid's molar Gibbs energy. r is the gas constant, q is the gas constant times the temperature, and s is the entropy of melting per mole of atoms at T0. The thermodynamic factor is the second derivative of the liquid's molar Gibbs energy with respect to x, divided by its value for w = 0.
-/

open Real

namespace LiquidusOfACongruentlyMeltingLine

/-- The expression 1 − 4z(1 − z), which is the thermodynamic factor at composition z when w is twice the gas constant times the temperature, equals (1 − 2z)². -/
theorem thermodynamic_factor_bound_eq_sq (z : ℝ) (hz : 0 < z) :
    1 - 4 * z * (1 - z) = (1 - 2 * z) ^ 2 := by
  ring

/-- The interaction terms of the two chemical potentials, divided by w and weighted by the compound's composition, exceed their value at x = z by exactly (x − z)². -/
theorem weighted_interaction_terms_eq_sq_offset (x z : ℝ) (hx : 0 < x) (hz : 0 < z) :
    (1 - z) * x ^ 2 + z * (1 - x) ^ 2 - z * (1 - z) = (x - z) ^ 2 := by
  ring

/-- The liquidus temperature, given in closed form as a function of the liquid composition x, has zero slope at the compound's composition z. -/
theorem liquidus_slope_zero_at_compound (z s r T0 w : ℝ) (hz : 0 < z) (hs : 0 < s) (hr : 0 < r) (hT0 : 0 < T0)
    (hne : s + r * ((1 - z) * log ((1 - z) / (1 - z)) + z * log (z / z)) ≠ 0)
    (hne1 : 1 - z ≠ 0) :
    deriv (fun x ↦ (s * T0 + w * (x - z) ^ 2) / (s + r * ((1 - z) * log ((1 - z) / (1 - x)) + z * log (z / x)))) z = 0 := by
  have hder : HasDerivAt (fun x ↦ (s * T0 + w * (x - z) ^ 2) / (s + r * ((1 - z) * log ((1 - z) / (1 - x)) + z * log (z / x)))) _ z :=
    (((((hasDerivAt_id' _).sub_const z).fun_pow 2).const_mul w).const_add (s * T0)).fun_div (((((((hasDerivAt_const _ (1 - z)).fun_div ((hasDerivAt_id' _).const_sub 1) (by positivity)).log (by positivity)).const_mul (1 - z)).fun_add ((((hasDerivAt_const _ z).fun_div (hasDerivAt_id' _) (by positivity)).log (by positivity)).const_mul z)).const_mul r).const_add s) (by positivity)
  rw [hder.deriv]
  field_simp
  ring

end LiquidusOfACongruentlyMeltingLine
